import Mathlib

/-!
# Surface response of a half-space to a thin heat source

A solid with constant thermal properties fills the half-space z ≥ 0, and its surface z = 0 is insulated. At time zero, unit heat per area is released in the plane at depth w > 0. The temperature rise at depth z and a later time t is taken to be the sum of two Gaussian terms, one from the source at z = w and one from an image source at z = −w:

(exp(−(z − w)²/(4Dt)) + exp(−(z + w)²/(4Dt))) / (2 Cv √(πDt)).

Here D is the thermal diffusivity and Cv is the heat capacity per volume (density times specific heat).
-/

open Real

namespace SurfaceResponseOfAHalfSpace

/-- The temperature rise produced by the source and its image has zero derivative with respect to depth z at the surface z = 0. -/
theorem temperature_gradient_zero_at_surface (w t D Cv : ℝ) (hw : 0 < w) (ht : 0 < t) (hD : 0 < D) (hCv : 0 < Cv) :
    deriv (fun z ↦ (exp ((-(z - w) ^ 2) / (4 * D * t)) + exp ((-(z + w) ^ 2) / (4 * D * t))) / (2 * Cv * √(π * D * t))) 0 = 0 := by
  have hder : HasDerivAt (fun z ↦ (exp ((-(z - w) ^ 2) / (4 * D * t)) + exp ((-(z + w) ^ 2) / (4 * D * t))) / (2 * Cv * √(π * D * t))) _ 0 :=
    (((((hasDerivAt_id' _).sub_const w).fun_pow 2).fun_neg.div_const (4 * D * t)).exp.fun_add ((((hasDerivAt_id' _).add_const w).fun_pow 2).fun_neg.div_const (4 * D * t)).exp).div_const (2 * Cv * √(π * D * t))
  rw [hder.deriv]
  ring

/-- At the surface z = 0, the temperature rise produced by the source and its image equals exp(−w²/(4Dt)) / (Cv √(πDt)). -/
theorem surface_temperature_rise_eq_single_gaussian (w t D Cv : ℝ) (hw : 0 < w) (ht : 0 < t) (hD : 0 < D) (hCv : 0 < Cv) :
    (exp ((-(0 - w) ^ 2) / (4 * D * t)) + exp ((-(0 + w) ^ 2) / (4 * D * t))) / (2 * Cv * √(π * D * t)) = exp ((-w ^ 2) / (4 * D * t)) / (Cv * √(π * D * t)) := by
  ring

end SurfaceResponseOfAHalfSpace
